import Mathlib

/-!
# Two algebraic identities for the oscillator strength of a Tauc–Lorentz term

A linear, isotropic film absorbs light through one damped Lorentz mode with resonance energy p and damping energy k (ħ times the damping rate). At photon energy u, the imaginary part of its dielectric function, divided by the mode's constant strength, is k·u/D, where D = (u² − p²)² + k²u². The Tauc–Lorentz model multiplies this absorption by the Tauc factor, equal to (1 − t/u)² above the gap energy t and zero below it.

The oscillator strength and the Kramers–Kronig real part are integrals over u, from t upward, that reduce to integrals of (u − t)²/(u² − w²). Here ±w are the positions of the integrand's poles. For the real part, the case of real w arises, with w the photon energy at which that part is evaluated. All variables in the theorems are positive real numbers.
-/

open Real

namespace TwoAlgebraicIdentitiesForTheOscillator

/-- The Lorentz absorption per unit strength, k·u/D with D = (u² − p²)² + k²u², multiplied by the above-gap Tauc factor (1 − t/u)², equals the Tauc–Lorentz form k(u − t)²/(u·D). -/
theorem lorentz_absorption_times_tauc_factor (u t k p : ℝ) (hu : 0 < u) (ht : 0 < t) (hk : 0 < k) (hp : 0 < p)
    (hne : (u ^ 2 - p ^ 2) ^ 2 + k ^ 2 * u ^ 2 ≠ 0)
    (hne1 : u * ((u ^ 2 - p ^ 2) ^ 2 + k ^ 2 * u ^ 2) ≠ 0) :
    k * u / ((u ^ 2 - p ^ 2) ^ 2 + k ^ 2 * u ^ 2) * (1 - t / u) ^ 2 = k * (u - t) ^ 2 / (u * ((u ^ 2 - p ^ 2) ^ 2 + k ^ 2 * u ^ 2)) := by
  field_simp

/-- For positive real energies u, w and t with u ≠ w, the integrand (u − t)²/(u² − w²) splits into the constant 1 and two simple pole terms: 1 + [(w − t)²/(u − w) − (w + t)²/(u + w)]/(2w). -/
theorem tauc_integrand_partial_fractions (u w t : ℝ) (hu : 0 < u) (hw : 0 < w) (ht : 0 < t) (hne : u ^ 2 - w ^ 2 ≠ 0)
    (hne1 : u - w ≠ 0) :
    (u - t) ^ 2 / (u ^ 2 - w ^ 2) = 1 + ((w - t) ^ 2 / (u - w) - (w + t) ^ 2 / (u + w)) / (2 * w) := by
  field_simp
  ring

end TwoAlgebraicIdentitiesForTheOscillator
